import Mathlib

/-!
# Spin density from spin-free density matrices via parent states and the U(n) Casimir operator

A state of Nq electrons in nq orthonormal orbitals has total spin Sq > 0 and projection Mq. Removing one electron gives parent states of spin Sq−½ or Sq+½. Rm and Rp are corresponding elements, taken real and positive, of their parent matrices; the spin-free one-particle density matrix element is D = Rm+Rp.

The state's U(nq) Young diagram has column lengths uq = Nq/2+Sq and vq = Nq/2−Sq. The quadratic Casimir eigenvalue is cas0 for the state, casM for the lower-spin parents (columns uq−1, vq), and casP for the higher-spin parents (columns uq, vq−1).

Xq is the element Σᵣ⟨e_prrq⟩ of the contracted spin-free two-particle density matrix, and Wq = (2−Nq/2)·D − Xq. The formulas for the Casimir eigenvalues, the squared Clebsch–Gordan coefficients and the relation 2·Xq + nq·D = (cas0−casM)·Rm + (cas0−casP)·Rp are taken as premises.
-/

open Real

namespace SpinDensityFromSpinFreeDensity

/-- The Casimir eigenvalue of the state exceeds that of a parent of spin Sq − ½ by nq − 2(uq − 1). -/
theorem casimir_difference_to_lower_spin_parent (Sq Nq nq uq vq cas0 casM : ℝ) (hSq : 0 < Sq) (hNq : 0 < Nq) (hnq : 0 < nq)
    (euq : uq = Nq / 2 + Sq) (evq : vq = Nq / 2 - Sq)
    (ecas0 : cas0 = nq * (uq + vq) - uq * (uq - 1) - vq * (vq - 3))
    (ecasM : casM = nq * (uq + vq - 1) - (uq - 1) * (uq - 2) - vq * (vq - 3)) :
    cas0 - casM = nq - 2 * (uq - 1) := by
  subst ecasM ecas0 evq euq
  ring

/-- The Casimir eigenvalue of the state exceeds that of a parent of spin Sq + ½ by nq − 2(vq − 2). -/
theorem casimir_difference_to_higher_spin_parent (Sq Nq nq uq vq cas0 casP : ℝ) (hSq : 0 < Sq) (hNq : 0 < Nq) (hnq : 0 < nq)
    (euq : uq = Nq / 2 + Sq) (evq : vq = Nq / 2 - Sq)
    (ecas0 : cas0 = nq * (uq + vq) - uq * (uq - 1) - vq * (vq - 3))
    (ecasP : casP = nq * (uq + vq - 1) - uq * (uq - 1) - (vq - 1) * (vq - 4)) :
    cas0 - casP = nq - 2 * (vq - 2) := by
  subst ecasP ecas0 evq euq
  ring

/-- The contracted two-particle density matrix element is Xq = (1 − uq)·Rm + (2 − vq)·Rp. The number of orbitals cancels from the coefficients. -/
theorem two_particle_contraction_from_parent_matrices (Sq Nq nq Rp Rm uq vq cas0 casM casP Xq : ℝ) (hSq : 0 < Sq) (hNq : 0 < Nq) (hnq : 0 < nq)
    (hRp : 0 < Rp) (hRm : 0 < Rm) (euq : uq = Nq / 2 + Sq) (evq : vq = Nq / 2 - Sq)
    (ecas0 : cas0 = nq * (uq + vq) - uq * (uq - 1) - vq * (vq - 3))
    (ecasM : casM = nq * (uq + vq - 1) - (uq - 1) * (uq - 2) - vq * (vq - 3))
    (ecasP : casP = nq * (uq + vq - 1) - uq * (uq - 1) - (vq - 1) * (vq - 4))
    (eXq : Xq = ((cas0 - casM) * Rm + (cas0 - casP) * Rp - nq * (Rm + Rp)) / 2) :
    Xq = (1 - uq) * Rm + (2 - vq) * Rp := by
  subst eXq ecasP ecasM ecas0 evq euq
  ring

/-- In terms of the parent matrix elements, the spin-free combination Wq equals (Sq + 1)·Rm − Sq·Rp. -/
theorem spin_free_w_from_parent_matrices (Sq Nq nq Rp Rm uq vq cas0 casM casP Xq Wq : ℝ) (hSq : 0 < Sq) (hNq : 0 < Nq)
    (hnq : 0 < nq) (hRp : 0 < Rp) (hRm : 0 < Rm) (euq : uq = Nq / 2 + Sq)
    (evq : vq = Nq / 2 - Sq) (ecas0 : cas0 = nq * (uq + vq) - uq * (uq - 1) - vq * (vq - 3))
    (ecasM : casM = nq * (uq + vq - 1) - (uq - 1) * (uq - 2) - vq * (vq - 3))
    (ecasP : casP = nq * (uq + vq - 1) - uq * (uq - 1) - (vq - 1) * (vq - 4))
    (eXq : Xq = ((cas0 - casM) * Rm + (cas0 - casP) * Rp - nq * (Rm + Rp)) / 2)
    (eWq : Wq = (2 - Nq / 2) * (Rm + Rp) - Xq) :
    Wq = (Sq + 1) * Rm - Sq * Rp := by
  subst eWq eXq ecasP ecasM ecas0 evq euq
  ring

/-- The spin density matrix element, written as the sum of Rm and Rp weighted with the α minus β differences of the squared Clebsch–Gordan coefficients, equals Mq·Wq/[Sq(Sq + 1)]. This is stated for Mq > 0. -/
theorem spin_density_element_proportional_to_w (Sq Mq Nq nq Rp Rm uq vq cas0 casM casP Xq Wq : ℝ) (hSq : 0 < Sq) (hMq : 0 < Mq)
    (hNq : 0 < Nq) (hnq : 0 < nq) (hRp : 0 < Rp) (hRm : 0 < Rm) (euq : uq = Nq / 2 + Sq)
    (evq : vq = Nq / 2 - Sq) (ecas0 : cas0 = nq * (uq + vq) - uq * (uq - 1) - vq * (vq - 3))
    (ecasM : casM = nq * (uq + vq - 1) - (uq - 1) * (uq - 2) - vq * (vq - 3))
    (ecasP : casP = nq * (uq + vq - 1) - uq * (uq - 1) - (vq - 1) * (vq - 4))
    (eXq : Xq = ((cas0 - casM) * Rm + (cas0 - casP) * Rp - nq * (Rm + Rp)) / 2)
    (eWq : Wq = (2 - Nq / 2) * (Rm + Rp) - Xq) :
    (Sq + Mq - (Sq - Mq)) / (2 * Sq) * Rm + (Sq + 1 - Mq - (Sq + 1 + Mq)) / (2 * Sq + 2) * Rp = Mq * Wq / (Sq * (Sq + 1)) := by
  subst eWq eXq ecasP ecasM ecas0 evq euq
  field_simp
  ring

/-- The expression cas0 − nq·Nq, which is the trace of the contracted two-particle density matrix, equals 2Nq − Nq²/2 − 2Sq(Sq + 1). -/
theorem trace_of_two_particle_contraction (Sq Nq nq uq vq cas0 : ℝ) (hSq : 0 < Sq) (hNq : 0 < Nq) (hnq : 0 < nq)
    (euq : uq = Nq / 2 + Sq) (evq : vq = Nq / 2 - Sq)
    (ecas0 : cas0 = nq * (uq + vq) - uq * (uq - 1) - vq * (vq - 3)) :
    cas0 - nq * Nq = 2 * Nq - Nq ^ 2 / 2 - 2 * Sq * (Sq + 1) := by
  subst ecas0 evq euq
  ring

/-- The matrix element for parents of spin Sq − ½ is recovered from D = Rm + Rp and Wq as Rm = (Sq·D + Wq)/(2Sq + 1). -/
theorem lower_spin_parent_matrix_from_d_and_w (Sq Nq nq Rp Rm uq vq cas0 casM casP Xq Wq : ℝ) (hSq : 0 < Sq) (hNq : 0 < Nq)
    (hnq : 0 < nq) (hRp : 0 < Rp) (hRm : 0 < Rm) (euq : uq = Nq / 2 + Sq)
    (evq : vq = Nq / 2 - Sq) (ecas0 : cas0 = nq * (uq + vq) - uq * (uq - 1) - vq * (vq - 3))
    (ecasM : casM = nq * (uq + vq - 1) - (uq - 1) * (uq - 2) - vq * (vq - 3))
    (ecasP : casP = nq * (uq + vq - 1) - uq * (uq - 1) - (vq - 1) * (vq - 4))
    (eXq : Xq = ((cas0 - casM) * Rm + (cas0 - casP) * Rp - nq * (Rm + Rp)) / 2)
    (eWq : Wq = (2 - Nq / 2) * (Rm + Rp) - Xq) :
    (Sq * (Rm + Rp) + Wq) / (2 * Sq + 1) = Rm := by
  subst eWq eXq ecasP ecasM ecas0 evq euq
  field_simp
  ring

/-- The matrix element for parents of spin Sq + ½ is recovered from D = Rm + Rp and Wq as Rp = ((Sq + 1)·D − Wq)/(2Sq + 1). -/
theorem higher_spin_parent_matrix_from_d_and_w (Sq Nq nq Rp Rm uq vq cas0 casM casP Xq Wq : ℝ) (hSq : 0 < Sq) (hNq : 0 < Nq)
    (hnq : 0 < nq) (hRp : 0 < Rp) (hRm : 0 < Rm) (euq : uq = Nq / 2 + Sq)
    (evq : vq = Nq / 2 - Sq) (ecas0 : cas0 = nq * (uq + vq) - uq * (uq - 1) - vq * (vq - 3))
    (ecasM : casM = nq * (uq + vq - 1) - (uq - 1) * (uq - 2) - vq * (vq - 3))
    (ecasP : casP = nq * (uq + vq - 1) - uq * (uq - 1) - (vq - 1) * (vq - 4))
    (eXq : Xq = ((cas0 - casM) * Rm + (cas0 - casP) * Rp - nq * (Rm + Rp)) / 2)
    (eWq : Wq = (2 - Nq / 2) * (Rm + Rp) - Xq) :
    ((Sq + 1) * (Rm + Rp) - Wq) / (2 * Sq + 1) = Rp := by
  subst eWq eXq ecasP ecasM ecas0 evq euq
  field_simp
  ring

end SpinDensityFromSpinFreeDensity
